import Mathlib

/-!
# Voigt and Reuss shear moduli of a random cubic polycrystal

A polycrystal consists of randomly oriented, linearly elastic grains of one cubic crystal, with stiffness constants c11, c12, c44 (C₁₁, C₁₂, C₄₄). The crystal's two shear moduli are μ₁ = (C₁₁ − C₁₂)/2, written m1 or mu1s, and μ₂ = C₄₄, written m2 or mu2s. The Zener ratio A = μ₂/μ₁ is az, and the anisotropy constant H = C₁₁ − C₁₂ − 2C₄₄ is Hs. A positive definite stiffness makes μ₁, μ₂ and A positive.

Assigning every grain the same strain gives the Voigt shear modulus G_V = (2μ₁ + 3μ₂)/5, written GVs. Assigning every grain the same stress gives the Reuss shear modulus G_R = 5/(2/μ₁ + 3/μ₂), written GRs. These orientation averages, also in their forms in C₁₁, C₁₂, C₄₄, are taken as premises; they give G_V/G_R = (2 + 3A)(2 + 3/A)/25. The theorems are algebraic identities among these quantities.
-/

open Real

namespace VoigtAndReussShearModuliOf

/-- For a positive Zener ratio A, the expression (2 + 3A)(2 + 3/A)/25 for G_V/G_R equals (13 + 6(A + 1/A))/25. -/
theorem voigt_reuss_ratio_in_zener_ratio_plus_inverse (az : ℝ) (haz : 0 < az) :
    (2 + 3 * az) * (2 + 3 / az) / 25 = (13 + 6 * (az + 1 / az)) / 25 := by
  field_simp
  ring

/-- For a positive Zener ratio A, the expression (2 + 3A)(2 + 3/A)/25 for G_V/G_R equals 1 + 6(A − 1)²/(25A). -/
theorem voigt_reuss_ratio_eq_one_plus_square_term (az : ℝ) (haz : 0 < az) :
    (2 + 3 * az) * (2 + 3 / az) / 25 = 1 + 6 * (az - 1) ^ 2 / (25 * az) := by
  field_simp
  ring

/-- For positive C₁₁, C₁₂, C₄₄ and nonzero denominators, the ratio of G_V = (C₁₁ − C₁₂ + 3C₄₄)/5 to G_R = 5C₄₄(C₁₁ − C₁₂)/(4C₄₄ + 3(C₁₁ − C₁₂)) equals 1 + 6(A − 1)²/(25A), where A = μ₂/μ₁. -/
theorem voigt_reuss_ratio_from_stiffness_constants (c11 c12 c44 GRs GVs mu1s mu2s : ℝ) (hc11 : 0 < c11) (hc12 : 0 < c12) (hc44 : 0 < c44)
    (hne : 4 * c44 + 3 * (c11 - c12) ≠ 0) (hne1 : GRs ≠ 0) (hne2 : 25 * mu2s / mu1s ≠ 0)
    (hne3 : mu1s ≠ 0) (eGRs : GRs = 5 * c44 * (c11 - c12) / (4 * c44 + 3 * (c11 - c12)))
    (eGVs : GVs = (c11 - c12 + 3 * c44) / 5) (emu1s : mu1s = (c11 - c12) / 2)
    (emu2s : mu2s = c44) :
    GVs / GRs = 1 + 6 * (mu2s / mu1s - 1) ^ 2 / (25 * mu2s / mu1s) := by
  subst emu2s emu1s eGVs eGRs
  grind

/-- For positive μ₁ and μ₂, the Reuss shear modulus, their harmonic mean with weights 2/5 and 3/5, equals 5μ₁μ₂/(3μ₁ + 2μ₂). -/
theorem reuss_shear_modulus_as_single_fraction (m1 m2 : ℝ) (hm1 : 0 < m1) (hm2 : 0 < m2) :
    5 / (2 / m1 + 3 / m2) = 5 * m1 * m2 / (3 * m1 + 2 * m2) := by
  field_simp
  ring

/-- For positive μ₁ and μ₂, the Voigt shear modulus minus the Reuss shear modulus equals 6(μ₂ − μ₁)²/(5(3μ₁ + 2μ₂)). -/
theorem voigt_minus_reuss_shear_modulus (m1 m2 : ℝ) (hm1 : 0 < m1) (hm2 : 0 < m2) :
    (2 * m1 + 3 * m2) / 5 - 5 / (2 / m1 + 3 / m2) = 6 * (m2 - m1) ^ 2 / (5 * (3 * m1 + 2 * m2)) := by
  field_simp
  ring

/-- For positive C₁₁, C₁₂, C₄₄ and nonzero μ₁, the anisotropy constant H = C₁₁ − C₁₂ − 2C₄₄ equals 2μ₁(1 − A), where A = μ₂/μ₁. -/
theorem anisotropy_constant_in_terms_of_zener_ratio (c11 c12 c44 Hs mu1s mu2s : ℝ) (hc11 : 0 < c11) (hc12 : 0 < c12) (hc44 : 0 < c44)
    (hne : mu1s ≠ 0) (eHs : Hs = c11 - c12 - 2 * c44) (emu1s : mu1s = (c11 - c12) / 2)
    (emu2s : mu2s = c44) :
    Hs = 2 * mu1s * (1 - mu2s / mu1s) := by
  subst emu2s emu1s eHs
  grind

end VoigtAndReussShearModuliOf
